import Mathlib

/-!
# Metastable melting point of a low-temperature polymorph

At fixed pressure, a pure substance is stable as crystal α below the temperature Ta, as crystal β between Ta and Tb, and as liquid above Tb. The molar enthalpies of transition, ha = H_β − H_α and hb = H_liquid − H_β, are constant. Ts = (ha + hb)/(ha/Ta + hb/Tb) is the metastable melting point of α, with β kept out. T is the temperature.

For a single transition with equilibrium temperature To and constant molar enthalpy hh, the molar Gibbs energy of transition is hh·(1 − T/To). If the enthalpy instead varies linearly with T, with a constant heat capacity difference c, the term c·(T − To − T·log(T/To)) is added, where log is the natural logarithm and hh the enthalpy at To.

When ha is unknown, y is the measured metastable melting point and fh the value of ha calculated from it.
-/

open Real

namespace MetastableMeltingPointOfALow

/-- For a constant enthalpy of transition, minus the temperature derivative of the Gibbs energy of transition is hh/To, at any temperature T. -/
theorem transition_entropy_eq_enthalpy_div_equilibrium_temperature (T To hh : ℝ) (hT : 0 < T) (hTo : 0 < To) (hhh : 0 < hh) :
    -deriv (fun T ↦ hh * (1 - T / To)) T = hh / To := by
  have hder : HasDerivAt (fun T ↦ hh * (1 - T / To)) _ T :=
    (((hasDerivAt_id' _).div_const To).const_sub 1).const_mul hh
  rw [hder.deriv]
  ring

/-- The Gibbs energy of the liquid minus that of α equals the sum of the two transition entropies, ha/Ta + hb/Tb, times Ts − T. -/
theorem gibbs_energy_of_melting_alpha_linear_in_temperature (T ha hb Ta Tb Ts : ℝ) (hT : 0 < T) (hha : 0 < ha) (hhb : 0 < hb) (hTa : 0 < Ta)
    (hTb : 0 < Tb) (eTs : Ts = (ha + hb) / (ha / Ta + hb / Tb)) :
    ha * (1 - T / Ta) + hb * (1 - T / Tb) = (ha / Ta + hb / Tb) * (Ts - T) := by
  subst eTs
  field_simp
  ring

/-- The difference between the metastable melting point of α and the transition temperature Ta is expressed by the two transition temperatures and the two enthalpies. -/
theorem metastable_melting_point_sub_polymorph_transition_temperature (ha hb Ta Tb Ts : ℝ) (hha : 0 < ha) (hhb : 0 < hb) (hTa : 0 < Ta) (hTb : 0 < Tb)
    (eTs : Ts = (ha + hb) / (ha / Ta + hb / Tb)) :
    Ts - Ta = hb * Ta * (Tb - Ta) / (ha * Tb + hb * Ta) := by
  subst eTs
  field_simp
  ring

/-- The difference between the melting point Tb of β and the metastable melting point of α is expressed by the two transition temperatures and the two enthalpies. -/
theorem beta_melting_point_sub_metastable_melting_point (ha hb Ta Tb Ts : ℝ) (hha : 0 < ha) (hhb : 0 < hb) (hTa : 0 < Ta) (hTb : 0 < Tb)
    (eTs : Ts = (ha + hb) / (ha / Ta + hb / Tb)) :
    Tb - Ts = ha * Tb * (Tb - Ta) / (ha * Tb + hb * Ta) := by
  subst eTs
  field_simp
  ring

/-- The heat capacity term of the Gibbs energy of transition, taken per unit of heat capacity difference, has the temperature derivative −log(T/To). -/
theorem deriv_heat_capacity_term_of_gibbs_energy (T To : ℝ) (hT : 0 < T) (hTo : 0 < To) :
    deriv (fun T ↦ T - To - T * log (T / To)) T = -log (T / To) := by
  have hder : HasDerivAt (fun T ↦ T - To - T * log (T / To)) _ T :=
    ((hasDerivAt_id' _).sub_const To).fun_sub ((hasDerivAt_id' _).fun_mul (((hasDerivAt_id' _).div_const To).log (by positivity)))
  rw [hder.deriv]
  field_simp
  ring

/-- The derivative of the calculated α–β transition enthalpy with respect to the measured metastable melting point y, divided by that enthalpy, is −(Tb − Ta)/((Tb − y)·(y − Ta)). -/
theorem log_deriv_inferred_enthalpy_wrt_measured_melting_point (hb Ta Tb y fh : ℝ) (hhb : 0 < hb) (hTa : 0 < Ta) (hTb : 0 < Tb) (hy : 0 < y)
    (hne : Tb * (y - Ta) ≠ 0) (hne1 : fh ≠ 0) (hne2 : (Tb - y) * (y - Ta) ≠ 0)
    (efh : fh = hb * Ta * (Tb - y) / (Tb * (y - Ta))) :
    deriv (fun y ↦ hb * Ta * (Tb - y) / (Tb * (y - Ta))) y / fh = (-(Tb - Ta)) / ((Tb - y) * (y - Ta)) := by
  subst efh
  have hder : HasDerivAt (fun y ↦ hb * Ta * (Tb - y) / (Tb * (y - Ta))) _ y :=
    (((hasDerivAt_id' _).const_sub Tb).const_mul (hb * Ta)).fun_div (((hasDerivAt_id' _).sub_const Ta).const_mul Tb) hne
  rw [hder.deriv]
  field_simp
  ring

/-- The square of half the interval from Ta to Tb exceeds the product (Tb − y)·(y − Ta) by the square of the distance of y from the midpoint. -/
theorem half_interval_sq_sub_product_of_distances (Ta Tb y : ℝ) (hTa : 0 < Ta) (hTb : 0 < Tb) (hy : 0 < y) :
    ((Tb - Ta) / 2) ^ 2 - (Tb - y) * (y - Ta) = (y - (Ta + Tb) / 2) ^ 2 := by
  ring

end MetastableMeltingPointOfALow
